import Mathlib

/-!
# Local exponents of the void growth rate behind a narrow copper finger

A copper finger of length l and full width a leaves the straight edge of a wide plate. A void at its far end grows as atoms diffuse into the stretched metal. Tension is held fixed on a half-circle of radius r around the finger mouth and is zero at the void. Diffusion is two-dimensional and quasi-steady, the walls pass no atoms, the stress is uniform across the mouth, and r ≫ a.

The void volume then grows at a rate proportional to the geometric factor gs = 1/(l/a + ln(4r/a)/π), where l/a is the finger's resistance and ln(4r/a)/π the plate's, counted in squares. The theorems take this formula as given, with l, a and r positive and the total resistance nonzero. The local exponent of gs in a length x is (x/gs)·∂gs/∂x, with the other two lengths fixed. In the theorems, log is the natural logarithm.
-/

open Real

namespace LocalExponentsOfTheVoidGrowth

/-- At fixed finger width and radius, the local exponent of the geometric factor gs in the finger length l is −gs·l/a. -/
theorem local_exponent_in_finger_length (l a r gs : ℝ) (hl : 0 < l) (ha : 0 < a) (hr : 0 < r)
    (hne : l / a + log (4 * r / a) / π ≠ 0) (hne1 : gs ≠ 0)
    (egs : gs = 1 / (l / a + log (4 * r / a) / π)) :
    l * deriv (fun l ↦ 1 / (l / a + log (4 * r / a) / π)) l / gs = (-gs) * l / a := by
  subst egs
  have hder : HasDerivAt (fun l ↦ 1 / (l / a + log (4 * r / a) / π)) _ l :=
    (hasDerivAt_const _ 1).fun_div (((hasDerivAt_id' _).div_const a).add_const (log (4 * r / a) / π)) hne
  rw [hder.deriv]
  field_simp
  ring

/-- At fixed finger length and radius, the local exponent of the geometric factor gs in the finger width a is gs·(l/a + 1/π). -/
theorem local_exponent_in_finger_width (l a r gs : ℝ) (hl : 0 < l) (ha : 0 < a) (hr : 0 < r)
    (hne : l / a + log (4 * r / a) / π ≠ 0) (hne1 : gs ≠ 0)
    (egs : gs = 1 / (l / a + log (4 * r / a) / π)) :
    a * deriv (fun a ↦ 1 / (l / a + log (4 * r / a) / π)) a / gs = gs * (l / a + 1 / π) := by
  subst egs
  have hder : HasDerivAt (fun a ↦ 1 / (l / a + log (4 * r / a) / π)) _ a :=
    (hasDerivAt_const _ 1).fun_div (((hasDerivAt_const _ l).fun_div (hasDerivAt_id' _) (by positivity)).fun_add ((((hasDerivAt_const _ (4 * r)).fun_div (hasDerivAt_id' _) (by positivity)).log (by positivity)).div_const π)) hne
  rw [hder.deriv]
  field_simp
  ring

/-- At fixed finger length and width, the local exponent of the geometric factor gs in the radius r of the half-circle is −gs/π. -/
theorem local_exponent_in_half_circle_radius (l a r gs : ℝ) (hl : 0 < l) (ha : 0 < a) (hr : 0 < r)
    (hne : l / a + log (4 * r / a) / π ≠ 0) (hne1 : gs ≠ 0)
    (egs : gs = 1 / (l / a + log (4 * r / a) / π)) :
    r * deriv (fun r ↦ 1 / (l / a + log (4 * r / a) / π)) r / gs = (-gs) / π := by
  subst egs
  have hder : HasDerivAt (fun r ↦ 1 / (l / a + log (4 * r / a) / π)) _ r :=
    (hasDerivAt_const _ 1).fun_div ((((((hasDerivAt_id' _).const_mul 4).div_const a).log (by positivity)).div_const π).const_add (l / a)) hne
  rw [hder.deriv]
  field_simp
  ring

end LocalExponentsOfTheVoidGrowth
